import Mathlib

/-!
# Parabolic cohesive energy of a rectangular d band

Independent electrons at zero temperature, without magnetism or repulsion, fill a d band of ten states per atom, spread uniformly over a width w and centred on the atomic level, the energy zero. With n electrons per atom, the Fermi energy is w(n − 5)/10 and the band cohesive energy per atom is w·n(10 − n)/20. In the one-electron increment, k is the final electron count per atom.

A ladder model replaces the band by M levels at the centres of M equal slices. There k counts the full levels and fr is the filled fraction of the next, so n = 10(k + fr)/M.

For a width varying along the series, x = n − 5 and the width is W₀(1 + u·x), where W₀ is the width at half filling and u the relative slope per electron. The theorems check algebra and calculus steps on these energy expressions.
-/

open Real

namespace ParabolicCohesiveEnergyOfARectangular

/-- At fixed width w, the derivative of the band cohesive energy w·n(10 − n)/20 with respect to the electron count n is −w(n − 5)/10, which is minus the Fermi energy. -/
theorem band_energy_derivative_eq_neg_fermi_energy (w n : ℝ) (hw : 0 < w) (hn : 0 < n) :
    deriv (fun n ↦ w * n * (10 - n) / 20) n = (-w) * (n - 5) / 10 := by
  have hder : HasDerivAt (fun n ↦ w * n * (10 - n) / 20) _ n :=
    (((hasDerivAt_id' _).const_mul w).fun_mul ((hasDerivAt_id' _).const_sub 10)).div_const 20
  rw [hder.deriv]
  ring

/-- Raising the count from k − 1 to k electrons per atom at fixed width w changes the band cohesive energy per atom by (11 − 2k)·w/20. -/
theorem band_energy_increment_per_electron (w k : ℝ) (hw : 0 < w) (hk : 0 < k) :
    w * k * (10 - k) / 20 - w * (k - 1) * (11 - k) / 20 = (11 - 2 * k) * w / 20 := by
  ring

/-- At the filling n = 10(k + fr)/M, the band cohesive energy minus the ladder's cohesive energy 5w[k(M − k) + fr(M − 2k − 1)]/M² equals 5w·fr(1 − fr)/M² per atom. -/
theorem band_energy_minus_ladder_energy (w fr k M : ℝ) (hw : 0 < w) (hfr : 0 < fr) (hk : 0 < k) (hM : 0 < M) :
    w * (10 * (k + fr) / M) * (10 - 10 * (k + fr) / M) / 20 - 5 * w * (k * (M - k) + fr * (M - 2 * k - 1)) / M ^ 2 = 5 * w * fr * (1 - fr) / M ^ 2 := by
  field_simp
  ring

/-- For the width W₀(1 + u·x), the band cohesive energy per atom in units of W₀/20 is (1 + u·x)(25 − x²). Its derivative with respect to x is −(3u·x² + 2x − 25u). -/
theorem band_energy_derivative_for_linearly_varying_width (x u : ℝ) :
    deriv (fun x ↦ (1 + u * x) * (25 - x ^ 2)) x = -(3 * u * x ^ 2 + 2 * x - 25 * u) := by
  have hder : HasDerivAt (fun x ↦ (1 + u * x) * (25 - x ^ 2)) _ x :=
    (((hasDerivAt_id' _).const_mul u).const_add 1).fun_mul (((hasDerivAt_id' _).fun_pow 2).const_sub 25)
  rw [hder.deriv]
  ring

end ParabolicCohesiveEnergyOfARectangular
